import Mathlib

/-!
# Fluorine atom density in a chamber during oxygen removal of a fluorocarbon film

Oxygen removes a fluorocarbon film, releasing P1 fluorine atoms per time into a chamber. Their density is uniform. They are lost only through the pump, of pumping speed S1, and on the wall, with probability q per impact. To first order in q, the wall acts as a pump of speed K1 = b1·q, where b1 = v·A/4 (v: mean thermal speed, A: wall area). Removal begins at time t = 0 with gas volume V1. The receding film enlarges this volume at the rate B1, film area times thickness removed per time.

The balance d(nV)/dt = P1 − (S1+K1)·n, for atom density n and gas volume V, is assumed. nst is the steady density with growing volume; nt is the density at time t, starting from zero, with the volume held at V1.
-/

open Real

namespace FluorineAtomDensityInAChamber

/-- At the constant density nst = P1/(S1+K1+B1) in the growing volume V1 + B1·t, the number of free atoms changes at a rate equal to the release rate P1 minus the pump and wall loss (S1+K1)·nst. -/
theorem steady_density_satisfies_balance_with_growing_volume (t P1 S1 K1 B1 V1 nst : ℝ) (ht : 0 < t) (hP1 : 0 < P1) (hS1 : 0 < S1) (hK1 : 0 < K1)
    (hB1 : 0 < B1) (hV1 : 0 < V1) (enst : nst = P1 / (S1 + K1 + B1)) :
    deriv (fun t ↦ P1 / (S1 + K1 + B1) * (V1 + B1 * t)) t = P1 - (S1 + K1) * nst := by
  subst enst
  have hder : HasDerivAt (fun t ↦ P1 / (S1 + K1 + B1) * (V1 + B1 * t)) _ t :=
    (((hasDerivAt_id' _).const_mul B1).const_add V1).const_mul (P1 / (S1 + K1 + B1))
  rw [hder.deriv]
  field_simp
  ring

/-- The density P1/(S1+K1), which neglects the growth of the gas volume, exceeds nst by the relative amount B1/(S1+K1). -/
theorem relative_density_excess_from_neglecting_volume_growth (P1 S1 K1 B1 nst : ℝ) (hP1 : 0 < P1) (hS1 : 0 < S1) (hK1 : 0 < K1) (hB1 : 0 < B1)
    (enst : nst = P1 / (S1 + K1 + B1)) :
    P1 / (S1 + K1) / nst - 1 = B1 / (S1 + K1) := by
  subst enst
  field_simp
  ring

/-- For t > 0, the density nt = P1/(S1+K1)·(1 − exp(−(S1+K1)·t/V1)) satisfies the atom balance at constant volume, V1·d(nt)/dt = P1 − (S1+K1)·nt. -/
theorem exponential_rise_satisfies_balance_at_constant_volume (t P1 S1 K1 V1 nt : ℝ) (ht : 0 < t) (hP1 : 0 < P1) (hS1 : 0 < S1) (hK1 : 0 < K1)
    (hV1 : 0 < V1) (ent : nt = P1 / (S1 + K1) * (1 - exp ((-(S1 + K1)) * t / V1))) :
    V1 * deriv (fun t ↦ P1 / (S1 + K1) * (1 - exp ((-(S1 + K1)) * t / V1))) t = P1 - (S1 + K1) * nt := by
  subst ent
  have hder : HasDerivAt (fun t ↦ P1 / (S1 + K1) * (1 - exp ((-(S1 + K1)) * t / V1))) _ t :=
    ((((hasDerivAt_id' _).const_mul (-(S1 + K1))).div_const V1).exp.const_sub 1).const_mul (P1 / (S1 + K1))
  rw [hder.deriv]
  field_simp
  ring

/-- If atoms at density P1/(S1+K1) and F₂ molecules at K1/(2·S1) times that density are both pumped at speed S1, the fluorine pumped per time, counting two atoms per molecule, equals the release rate P1. -/
theorem pumped_fluorine_in_atoms_and_molecules_equals_release_rate (P1 S1 K1 : ℝ) (hP1 : 0 < P1) (hS1 : 0 < S1) (hK1 : 0 < K1) :
    S1 * P1 / (S1 + K1) + 2 * S1 * (K1 / (2 * S1)) * P1 / (S1 + K1) = P1 := by
  field_simp

/-- At fixed P1, S1 and b1, the steady density n = P1/(S1+b1·q), with volume growth neglected, has the logarithmic sensitivity (q/n)·dn/dq = −b1·q/(S1+b1·q). This is minus the fraction of atoms lost on the wall. -/
theorem logarithmic_sensitivity_of_density_to_loss_probability (P1 S1 b1 q : ℝ) (hP1 : 0 < P1) (hS1 : 0 < S1) (hb1 : 0 < b1) (hq : 0 < q) :
    q * deriv (fun q ↦ P1 / (S1 + b1 * q)) q / (P1 / (S1 + b1 * q)) = (-b1) * q / (S1 + b1 * q) := by
  have hder : HasDerivAt (fun q ↦ P1 / (S1 + b1 * q)) _ q :=
    (hasDerivAt_const _ P1).fun_div (((hasDerivAt_id' _).const_mul b1).const_add S1) (by positivity)
  rw [hder.deriv]
  field_simp
  ring

/-- Replacing the first-order wall speed K1 by K1/(1 − q/2) changes the total loss speed S1+K1 by the relative amount K1/(S1+K1)·q/(2 − q). -/
theorem relative_change_of_total_loss_speed_from_wall_correction (S1 K1 q : ℝ) (hS1 : 0 < S1) (hK1 : 0 < K1) (hq : 0 < q) (hne : 1 - q / 2 ≠ 0)
    (hne1 : 2 - q ≠ 0) :
    (S1 + K1 / (1 - q / 2)) / (S1 + K1) - 1 = K1 / (S1 + K1) * q / (2 - q) := by
  field_simp
  ring

end FluorineAtomDensityInAChamber
